import Mathlib

/-!
# Deposition of WCl₆ vapour beyond the end of a heater

WCl₆ vapour, dilute in a steady carrier gas flow, leaves a heated pipe section and condenses only on the cooling wall. The reciprocal wall temperature rises linearly with distance from the heater end, where the temperature is q and its initial drop per unit length is p. In the wall temperature theorem, the bound variable x is the distance from the heater end; elsewhere x is the distance downstream from the saturation point. From there on, the saturation mole fraction at the wall falls as exp(−x/b), relative to its value at x = 0. Y is the mole fraction of the vapour divided by the same value. Wall uptake is proportional to the excess over saturation, with relaxation length a, different from the decay length b. The deposit rate per unit length, divided by the WCl₆ molar flow at x = 0, is f.
-/

open Real

namespace DepositionOfWclVapourBeyondThe

/-- At the heater end, the derivative of the wall temperature with respect to distance is −p. -/
theorem wall_temperature_slope_at_heater_end (q p : ℝ) (hq : 0 < q) (hp : 0 < p) (hne : 1 / q + p * 0 / q ^ 2 ≠ 0) :
    deriv (fun x ↦ 1 / (1 / q + p * x / q ^ 2)) 0 = -p := by
  have hder : HasDerivAt (fun x ↦ 1 / (1 / q + p * x / q ^ 2)) _ 0 :=
    (hasDerivAt_const _ 1).fun_div ((((hasDerivAt_id' _).const_mul p).div_const (q ^ 2)).const_add (1 / q)) (by positivity)
  rw [hder.deriv]
  field_simp
  ring

/-- The relative mole fraction Y, given as a combination of two exponentials, satisfies the balance equation dY/dx = −(Y − exp(−x/b))/a. -/
theorem vapour_profile_satisfies_balance_equation (x a b Y : ℝ) (hx : 0 < x) (ha : 0 < a) (hb : 0 < b) (hne : b - a ≠ 0)
    (eY : Y = (b * exp ((-x) / b) - a * exp ((-x) / a)) / (b - a)) :
    deriv (fun x ↦ (b * exp ((-x) / b) - a * exp ((-x) / a)) / (b - a)) x = (-(Y - exp ((-x) / b))) / a := by
  subst eY
  have hder : HasDerivAt (fun x ↦ (b * exp ((-x) / b) - a * exp ((-x) / a)) / (b - a)) _ x :=
    ((((hasDerivAt_id' _).fun_neg.div_const b).exp.const_mul b).fun_sub (((hasDerivAt_id' _).fun_neg.div_const a).exp.const_mul a)).div_const (b - a)
  rw [hder.deriv]
  field_simp
  ring

/-- The scaled deposit rate f, given as the difference of two exponentials divided by b − a, equals the negative derivative of the relative mole fraction with respect to x. -/
theorem deposit_rate_eq_neg_deriv_vapour_profile (x a b f : ℝ) (hx : 0 < x) (ha : 0 < a) (hb : 0 < b) (hne : b - a ≠ 0)
    (ef : f = (exp ((-x) / b) - exp ((-x) / a)) / (b - a)) :
    -deriv (fun x ↦ (b * exp ((-x) / b) - a * exp ((-x) / a)) / (b - a)) x = f := by
  subst ef
  have hder : HasDerivAt (fun x ↦ (b * exp ((-x) / b) - a * exp ((-x) / a)) / (b - a)) _ x :=
    ((((hasDerivAt_id' _).fun_neg.div_const b).exp.const_mul b).fun_sub (((hasDerivAt_id' _).fun_neg.div_const a).exp.const_mul a)).div_const (b - a)
  rw [hder.deriv]
  field_simp
  ring

/-- At fixed distance x, the derivative of exp(−x/a) with respect to the relaxation length a is x·exp(−x/a)/a². -/
theorem deriv_exponential_wrt_uptake_length (x a : ℝ) (hx : 0 < x) (ha : 0 < a) :
    deriv (fun a ↦ exp ((-x) / a)) a = x * exp ((-x) / a) / a ^ 2 := by
  have hder : HasDerivAt (fun a ↦ exp ((-x) / a)) _ a :=
    ((hasDerivAt_const _ (-x)).fun_div (hasDerivAt_id' _) (by positivity)).exp
  rw [hder.deriv]
  ring

end DepositionOfWclVapourBeyondThe
